import Mathlib

/-!
# Polar rotors in a static field: second-order Stark shift and Förster pair potential

Rigid linear rotors (dipole d, rotational constant B) sit in a static field F along z. Their m = 0 levels j have energies Eⱼ and z-dipole matrix elements dⱼₖ. The real variable n stands for j. At weak field, coupling to levels j ± 1 shifts Eⱼ/B in second order in x = dF/B.

Two rotors, both in level 1, interact as point dipoles at separation R, at angle θ to the field. Retaining only the coupling to the symmetric pair state of levels 0 and 2, their potential to second order in u is V = p·u + w²u²/dl. Here u = (1 − 3cos²θ)/(4πε₀R³), p = d₁₁², w = √2·d₀₁d₁₂ (taken positive), and dl = 2E₁ − E₀ − E₂ is the pair gap, positive just above the Förster resonance.
-/

open Real

namespace PolarRotorsInAStaticField

/-- For n > 0 with 2n − 1 ≠ 0, the upward push from level n − 1 and the downward push from level n + 1 combine in the coefficient of x² as [n/(2n − 1) − (n + 1)/(2n + 3)]/(2(2n + 1)) = 1/(2(2n − 1)(2n + 3)). -/
theorem second_order_stark_coefficient_closed_form (n : ℝ) (hn : 0 < n) (hne : 2 * n - 1 ≠ 0) (hne1 : 2 * (2 * n - 1) * (2 * n + 3) ≠ 0) :
    (n / (2 * n - 1) - (n + 1) / (2 * n + 3)) / (2 * (2 * n + 1)) = 1 / (2 * (2 * n - 1) * (2 * n + 3)) := by
  grind

/-- For positive p, w and dl, the second-order pair potential p·u + w²u²/dl equals the completed square (w²/dl)·(u + p·dl/(2w²))² minus the constant p²·dl/(4w²). -/
theorem pair_potential_completed_square (p w dl u : ℝ) (hp : 0 < p) (hw : 0 < w) (hdl : 0 < dl) :
    w ^ 2 / dl * (u + p * dl / (2 * w ^ 2)) ^ 2 - p ^ 2 * dl / (4 * w ^ 2) = p * u + w ^ 2 * u ^ 2 / dl := by
  field_simp
  ring

end PolarRotorsInAStaticField
